import Mathlib

/-!
# Stress in a confined copper line carrying a current

A straight copper line of length L with blocked ends is embedded in a wide, isotropic, linearly elastic dielectric. Strains are small, and stress is positive in tension and equal in all directions in the metal.

In the dielectric, r is the distance from the axis of the line, and the displacement is purely radial and equal to b/r, with a constant b. The dielectric has the shear modulus g and the first Lamé parameter lam. The metal has the bulk modulus kk, and eta is the fraction of extra atoms added to a section of fixed length.

Along the line, x is the position measured from the anode end. The electrical force on an atom, electron wind included, is −f in the x direction. The volume per atom is v, and p is the uniform initial stress, here a tension. The chemical potential of an atom is −v times the stress, up to a constant.
-/

open Real

namespace StressInAConfinedCopperLine

/-- In the dielectric, the radial displacement b/r gives the radial stress −2gb/r² by Hooke's law without axial strain. -/
theorem radial_stress_of_inverse_r_displacement (r b g lam : ℝ) (hr : 0 < r) (hb : 0 < b) (hg : 0 < g) (hlam : 0 < lam) :
    (lam + 2 * g) * deriv (fun r ↦ b / r) r + lam * b / r ^ 2 = (-2) * g * b / r ^ 2 := by
  have hder : HasDerivAt (fun r ↦ b / r) _ r :=
    (hasDerivAt_const _ b).fun_div (hasDerivAt_id' _) (by positivity)
  rw [hder.deriv]
  ring

/-- The radial and hoop stresses belonging to the displacement b/r satisfy the equation of radial force balance in the dielectric. -/
theorem inverse_r_displacement_satisfies_radial_equilibrium (r b g lam : ℝ) (hr : 0 < r) (hb : 0 < b) (hg : 0 < g) (hlam : 0 < lam) :
    deriv (fun r ↦ (-2) * g * b / r ^ 2) r + ((-2) * g * b / r ^ 2 - (lam * deriv (fun r ↦ b / r) r + (lam + 2 * g) * b / r ^ 2)) / r = 0 := by
  have hder1 : HasDerivAt (fun r ↦ (-2) * g * b / r ^ 2) _ r :=
    (hasDerivAt_const _ ((-2) * g * b)).fun_div ((hasDerivAt_id' _).fun_pow 2) (by positivity)
  have hder2 : HasDerivAt (fun r ↦ b / r) _ r :=
    (hasDerivAt_const _ b).fun_div (hasDerivAt_id' _) (by positivity)
  rw [hder1.deriv, hder2.deriv]
  field_simp
  ring

/-- If the pressure in the metal rises by eta/(1/kk + 1/g), the added volume fraction minus the elastic compression of the metal equals the relative growth of the hole's cross-section, which is the pressure rise divided by g. -/
theorem added_volume_fits_widened_hole (g kk eta : ℝ) (hg : 0 < g) (hkk : 0 < kk) (heta : 0 < eta) :
    eta - eta / (1 / kk + 1 / g) / kk = eta / (1 / kk + 1 / g) / g := by
  field_simp
  ring

/-- For the stress profile p + f(x − L/2)/v, the electrical force on an atom and the force from the gradient of its chemical potential add up to zero. -/
theorem forces_on_atom_cancel_for_linear_stress_profile (x L f v p : ℝ) (hx : 0 < x) (hL : 0 < L) (hf : 0 < f) (hv : 0 < v) (hp : 0 < p) :
    (-f) - deriv (fun x ↦ (-v) * (p + f * (x - L / 2) / v)) x = 0 := by
  have hder : HasDerivAt (fun x ↦ (-v) * (p + f * (x - L / 2) / v)) _ x :=
    (((((hasDerivAt_id' _).sub_const (L / 2)).const_mul f).div_const v).const_add p).const_mul (-v)
  rw [hder.deriv]
  field_simp
  ring

end StressInAConfinedCopperLine
